import Mathlib

/-!
# Plane-stress energy and edge strain of a coherent film on a strip mesa

A linear elastic cubic film lies coherently on a long strip mesa of half-width a, which acts as an elastic foundation. The film has no shear strain, no stress normal to its surface, and does not relax along the strip. Its elastic constants are c1 = C₁₁ and c2 = C₁₂; ex, ey, ez are its strains across the strip, along it and normal to the film. The misfit strain is g, so ey = g. The plane-stress modulus is p = C₁₁ − C₁₂²/C₁₁, and q = C₁₂/(C₁₁ + C₁₂) is the in-plane coupling ratio. The edge-transfer length is b = √(hp/k), with film thickness h and foundation stiffness k. At position x from the strip's centre line, the transverse displacement is taken as u(x) = −(1 + q)·g·b·sinh(x/b)/cosh(a/b), and ex = g + du/dx. The theorems assume c1, c2, ex, ey, p, q, g, a, b positive.
-/

open Real

namespace PlaneStressEnergyAndEdgeStrain

/-- With the normal strain ez = −c2·(ex + ey)/c1 of plane stress, the cubic elastic energy density equals (c1 − c2²/c1)·(ex² + ey²)/2 + (c2 − c2²/c1)·ex·ey. -/
theorem cubic_energy_density_in_plane_stress (c1 c2 ex ey ez : ℝ) (hc1 : 0 < c1) (hc2 : 0 < c2) (hex : 0 < ex) (hey : 0 < ey)
    (eez : ez = (-c2) * (ex + ey) / c1) :
    c1 * (ex ^ 2 + ey ^ 2 + ez ^ 2) / 2 + c2 * (ex * ey + ey * ez + ez * ex) = (c1 - c2 ^ 2 / c1) * (ex ^ 2 + ey ^ 2) / 2 + (c2 - c2 ^ 2 / c1) * ex * ey := by
  subst eez
  field_simp
  ring

/-- With the strain along the strip held at g, the plane-stress energy density is the sum of a transverse part p·(ex + q·g)²/2 and a part p·(1 − q²)·g²/2 that does not depend on ex. -/
theorem energy_density_splits_into_transverse_and_constant_parts (ex p q g : ℝ) (hex : 0 < ex) (hp : 0 < p) (hq : 0 < q) (hg : 0 < g) :
    p * (ex ^ 2 + g ^ 2) / 2 + q * p * ex * g = p * (ex + q * g) ^ 2 / 2 + p * (1 - q ^ 2) * g ^ 2 / 2 := by
  ring

/-- For the hyperbolic-sine displacement u(x), the transverse strain g + du/dx at the edge x = a equals −q·g. -/
theorem edge_strain_eq_neg_coupling_ratio_mul_misfit (q g a b : ℝ) (hq : 0 < q) (hg : 0 < g) (ha : 0 < a) (hb : 0 < b) :
    g + deriv (fun x ↦ (-(1 + q)) * g * b * sinh (x / b) / cosh (a / b)) a = (-q) * g := by
  have hder : HasDerivAt (fun x ↦ (-(1 + q)) * g * b * sinh (x / b) / cosh (a / b)) _ a :=
    (((hasDerivAt_id' _).div_const b).sinh.const_mul ((-(1 + q)) * g * b)).div_const (cosh (a / b))
  rw [hder.deriv]
  field_simp
  ring

end PlaneStressEnergyAndEdgeStrain
